import Mathlib

/-!
# Piezoelectric film resonator loaded by its electrodes

A piezoelectric film of thickness dd lies between two equal, perfectly conducting electrodes, each of thickness hh, rigidly bonded to it and free on their outer faces. The layers are linear and lossless. Motion and fields are along the layer normal z, measured from the film's mid-plane, and vary at angular frequency w.

In the film, St is the strain, Dz the uniform electric displacement, cE the stiffness at constant electric field, ee the piezoelectric constant, eps the permittivity at constant strain, rp the density and vd the stiffened longitudinal velocity, so that rp·vd² is the stiffened stiffness. The electrodes have density re and longitudinal velocity ve.

Further, phw = w·dd/(2·vd), tw = tan(w·hh/ve), and A0 = (ee/eps)·Dz / (w·(rp·vd·cos phw − re·ve·tw·sin phw)) is the amplitude of the film displacement A0·sin(w·z/vd).
-/

open Real

namespace PiezoelectricFilmResonatorLoadedByIts

/-- With the electric field written as (Dz − ee·St)/eps, the film stress cE·St − ee·(electric field) equals a stiffened elastic term with stiffness cE + ee²/eps, minus (ee/eps)·Dz. -/
theorem film_stress_in_terms_of_strain_and_electric_displacement (cE ee eps St Dz : ℝ) (hcE : 0 < cE) (hee : 0 < ee) (heps : 0 < eps) (hSt : 0 < St)
    (hDz : 0 < Dz) :
    cE * St - ee * (Dz - ee * St) / eps = (cE + ee ^ 2 / eps) * St - ee / eps * Dz := by
  ring

/-- For the displacement A0·sin(w·z/vd) with nonzero denominator in A0, the film stress at the upper face z = dd/2 equals the electrode's load factor w·re·ve·tw times the displacement there. -/
theorem driven_film_stress_matches_electrode_load (ee eps Dz w dd hh re ve rp vd phw tw A0 : ℝ) (hee : 0 < ee) (heps : 0 < eps)
    (hDz : 0 < Dz) (hw : 0 < w) (hdd : 0 < dd) (hhh : 0 < hh) (hre : 0 < re) (hve : 0 < ve)
    (hrp : 0 < rp) (hvd : 0 < vd)
    (hne : w * (rp * vd * cos phw - re * ve * tw * sin phw) ≠ 0)
    (hne1 : w * (rp * vd * cos (w * dd / (2 * vd)) - re * ve * tan (w * hh / ve) * sin (w * dd / (2 * vd))) ≠ 0)
    (ephw : phw = w * dd / (2 * vd)) (etw : tw = tan (w * hh / ve))
    (eA0 : A0 = ee / eps * Dz / (w * (rp * vd * cos phw - re * ve * tw * sin phw))) :
    rp * vd ^ 2 * deriv (fun z ↦ ee / eps * Dz / (w * (rp * vd * cos (w * dd / (2 * vd)) - re * ve * tan (w * hh / ve) * sin (w * dd / (2 * vd)))) * sin (w * z / vd)) (dd / 2) - ee / eps * Dz = w * re * ve * tw * A0 * sin phw := by
  subst eA0 etw ephw
  have hder : HasDerivAt (fun z ↦ ee / eps * Dz / (w * (rp * vd * cos (w * dd / (2 * vd)) - re * ve * tan (w * hh / ve) * sin (w * dd / (2 * vd)))) * sin (w * z / vd)) _ (dd / 2) :=
    (((hasDerivAt_id' _).const_mul w).div_const vd).sin.const_mul (ee / eps * Dz / (w * (rp * vd * cos (w * dd / (2 * vd)) - re * ve * tan (w * hh / ve) * sin (w * dd / (2 * vd)))))
  rw [hder.deriv]
  grind

end PiezoelectricFilmResonatorLoadedByIts
